import Mathlib

/-!
# Switched gate area of a ferroelectric transistor and a bridge model of its channel

The gate of a ferroelectric transistor holds domains, each switched independently with probability p. Two of them have the areas a1 and a2. The channel below the gate is modelled as a bridge of five conductors, whose conductances are numbers in a fixed unit: h1 from the source to node a, h2 from the source to node b, h3 from a to the drain, h4 from b to the drain, h5 between a and b. Gh is the conductance of this bridge from source to drain. Gd is that of the dual bridge, which has 1/h1, 1/h3, 1/h2, 1/h4, 1/h5 in the same five places. Rp is the probability of an on path from source to drain when each of the five members is on independently with probability p. The formulas for Gh, Gd and Rp are premises.
-/

open Real

namespace SwitchedGateAreaOfAFerroelectric

/-- For two independently switched domains, the variance of the switched area, summed over the four possible states, is p(1 − p) times the sum of the squared domain areas. -/
theorem variance_of_switched_area_of_two_domains (p a1 a2 : ℝ) (hp : 0 < p) (ha1 : 0 < a1) (ha2 : 0 < a2) :
    (a1 + a2) ^ 2 * (1 - p) ^ 2 * p ^ 2 + (a1 * (1 - p) - a2 * p) ^ 2 * p * (1 - p) + (a2 * (1 - p) - a1 * p) ^ 2 * p * (1 - p) + (a1 + a2) ^ 2 * p ^ 2 * (1 - p) ^ 2 = p * (1 - p) * (a1 ^ 2 + a2 ^ 2) := by
  ring

/-- The conductance of the bridge times the conductance of its dual bridge, with reciprocal members and the second and third exchanged, is 1. -/
theorem bridge_conductance_mul_dual_conductance_eq_one (h1 h2 h3 h4 h5 Gd Gh : ℝ) (hh1 : 0 < h1) (hh2 : 0 < h2) (hh3 : 0 < h3) (hh4 : 0 < h4)
    (hh5 : 0 < h5)
    (eGd : Gd = (1 / h1 * (1 / h3) * (1 / h2) + 1 / h1 * (1 / h3) * (1 / h4) + 1 / h1 * (1 / h2) * (1 / h4) + 1 / h3 * (1 / h2) * (1 / h4) + 1 / h5 * (1 / h1 + 1 / h3) * (1 / h2 + 1 / h4)) / ((1 / h1 + 1 / h2) * (1 / h3 + 1 / h4) + 1 / h5 * (1 / h1 + 1 / h3 + 1 / h2 + 1 / h4)))
    (eGh : Gh = (h1 * h2 * h3 + h1 * h2 * h4 + h1 * h3 * h4 + h2 * h3 * h4 + h5 * (h1 + h2) * (h3 + h4)) / ((h1 + h3) * (h2 + h4) + h5 * (h1 + h2 + h3 + h4))) :
    Gh * Gd = 1 := by
  subst eGh eGd
  field_simp
  ring

/-- The on-path probability of the bridge minus the on probability p of a single member equals p(1 − p)(2p − 1)(1 + p − p²). -/
theorem on_path_probability_sub_member_probability_factorization (p Rp : ℝ) (hp : 0 < p) (eRp : Rp = 2 * p ^ 2 + 2 * p ^ 3 - 5 * p ^ 4 + 2 * p ^ 5) :
    Rp - p = p * (1 - p) * (2 * p - 1) * (1 + p - p ^ 2) := by
  subst eRp
  ring

/-- The on-path probabilities of the bridge for the member probabilities p and 1 − p add up to 1. -/
theorem on_path_probabilities_at_p_and_one_sub_p_sum_to_one (p Rp : ℝ) (hp : 0 < p) (eRp : Rp = 2 * p ^ 2 + 2 * p ^ 3 - 5 * p ^ 4 + 2 * p ^ 5) :
    Rp + (2 * (1 - p) ^ 2 + 2 * (1 - p) ^ 3 - 5 * (1 - p) ^ 4 + 2 * (1 - p) ^ 5) = 1 := by
  subst eRp
  ring

end SwitchedGateAreaOfAFerroelectric
